import Mathlib

/-!
# Image charges and charge-transition levels of a defect between two metal planes

A point defect sits in an oxide of thickness t between two parallel, ideal metal planes. Its distance from the bottom plane is x, in units of t. Its image charges are collected in neutral groups numbered n; the two images of opposite sign in a group lie at distances n + x and n + 1 − x from the defect, in units of 2t.

E1 and E2 are the defect's energies, without the shifts considered here, in the charge states Z₁ and Z₂ (in units of the elementary charge e). The level (Z₁/Z₂) is the Fermi energy at which both states are equally stable, (E1 − E2)/(Z₂ − Z₁). With grounded planes, the images lower the energy of charge state Z by Z²s, where s is the lowering for a single charge e. A voltage V on the top plane adds p = eV/2 to the energy of a charge +e at the midplane.
-/

open Real

namespace ImageChargesAndChargeTransitionLevels

/-- For n > 0, the reciprocal distances of the two opposite image charges in group n add up to (2n + 1)/((n + 1/2)² − (x − 1/2)²), with distances in units of 2t. -/
theorem sum_of_reciprocal_opposite_image_distances (n x : ℝ) (hn : 0 < n) (hx : 0 < x) (hne : n + 1 - x ≠ 0)
    (hne1 : (n + 1 / 2) ^ 2 - (x - 1 / 2) ^ 2 ≠ 0) :
    1 / (n + x) + 1 / (n + 1 - x) = (2 * n + 1) / ((n + 1 / 2) ^ 2 - (x - 1 / 2) ^ 2) := by
  grind

/-- Lowering the energy of the +1 state by s, with the neutral state unchanged, raises the (+/0) level by s. -/
theorem plus_zero_level_rises_by_image_stabilisation (E1 E2 s : ℝ) :
    (E1 - s - E2) / (0 - 1) - (E1 - E2) / (0 - 1) = s := by
  ring

/-- Lowering the energy of the +2 state by 4s and that of the +1 state by s raises the (2+/+) level by 3s. -/
theorem two_plus_plus_level_rises_by_three_times_stabilisation (E1 E2 s : ℝ) :
    (E1 - 4 * s - (E2 - s)) / (1 - 2) - (E1 - E2) / (1 - 2) = 3 * s := by
  ring

/-- Raising the energy of the +1 state by p, with the neutral state unchanged, lowers the (+/0) level by p on a fixed energy scale. -/
theorem plus_zero_level_falls_by_applied_potential_energy (E1 E2 p : ℝ) :
    (E1 + p - E2) / (0 - 1) - (E1 - E2) / (0 - 1) = -p := by
  ring

end ImageChargesAndChargeTransitionLevels
